import Mathlib

/-!
# Grain growth stopped by its own stress in a thin film

A film of square columnar grains, fixed to a substrate, coarsens from grain size xa to xb. Its boundaries have constant energy gs and excess volume vs per unit area. With x = 1/xa − 1/xb, growth adds the strain vs·x and stress Mm·vs·x, where Mm is the biaxial modulus (linear elasticity, first order in vs/xa). The free energy density is 2·gs·(1/xa − x) + Mm·(s0/Mm + vs·x)², with s0 any initial tension. K1, K2, K4 are the cubic elastic constants C₁₁, C₁₂, C₄₄; ep and ez are the in-plane and normal strains.

In first-order error propagation, r is the log-ratio of two films' estimates of vs, and vr is its variance. An estimate X has relative error sx, cx is the covariance of ln X with r, and bt is the weight in ln X − bt·r. Finally, lam is a scale factor.
-/

open Real

namespace GrainGrowthStoppedByItsOwn

/-- In an initially unstressed film, the stress Mm·vs·x at the stopping point x = gs/(Mm·vs²) equals gs/vs. -/
theorem stress_at_stopping_point (gs vs Mm : ℝ) (hgs : 0 < gs) (hvs : 0 < vs) (hMm : 0 < Mm) :
    Mm * vs * (gs / (Mm * vs ^ 2)) = gs / vs := by
  field_simp

/-- For a cubic grain with ⟨111⟩ along the film normal, the elastic energy density written with diagonal strains (2·ep + ez)/3 and engineering shear strains 2·(ez − ep)/3 equals (K1 + 2·K2)·(2·ep + ez)²/6 + 2·K4·(ez − ep)²/3. -/
theorem elastic_energy_density_of_111_grain (ep K1 K2 K4 ez : ℝ) (hep : 0 < ep) (hK1 : 0 < K1) (hK2 : 0 < K2) (hK4 : 0 < K4) :
    3 * K1 * ((2 * ep + ez) / 3) ^ 2 / 2 + 3 * K2 * ((2 * ep + ez) / 3) ^ 2 + 3 * K4 * (2 * (ez - ep) / 3) ^ 2 / 2 = (K1 + 2 * K2) * (2 * ep + ez) ^ 2 / 6 + 2 * K4 * (ez - ep) ^ 2 / 3 := by
  ring

/-- For xb ≠ xa, the logarithmic derivative of 1/xa − 1/xb with respect to the initial grain size, ∂ln x/∂ln xa, is −xb/(xb − xa). -/
theorem log_sensitivity_to_initial_grain_size (xa xb : ℝ) (hxa : 0 < xa) (hxb : 0 < xb) (hne : 1 / xa - 1 / xb ≠ 0)
    (hne1 : xb - xa ≠ 0) :
    xa * deriv (fun xa ↦ 1 / xa - 1 / xb) xa / (1 / xa - 1 / xb) = (-xb) / (xb - xa) := by
  have hder : HasDerivAt (fun xa ↦ 1 / xa - 1 / xb) _ xa :=
    ((hasDerivAt_const _ 1).fun_div (hasDerivAt_id' _) (by positivity)).sub_const (1 / xb)
  rw [hder.deriv]
  field_simp
  ring

/-- For xb ≠ xa, the logarithmic derivative of 1/xa − 1/xb with respect to the current grain size, ∂ln x/∂ln xb, is xa/(xb − xa). -/
theorem log_sensitivity_to_current_grain_size (xa xb : ℝ) (hxa : 0 < xa) (hxb : 0 < xb) (hne : 1 / xa - 1 / xb ≠ 0)
    (hne1 : xb - xa ≠ 0) :
    xb * deriv (fun xb ↦ 1 / xa - 1 / xb) xb / (1 / xa - 1 / xb) = xa / (xb - xa) := by
  have hder : HasDerivAt (fun xb ↦ 1 / xa - 1 / xb) _ xb :=
    ((hasDerivAt_const _ 1).fun_div (hasDerivAt_id' _) (by positivity)).const_sub (1 / xa)
  rw [hder.deriv]
  field_simp
  ring

/-- At the weight bt = cx/vr, the term bt²·vr in the variance of ln X − bt·r has derivative 2·cx with respect to bt. -/
theorem slope_of_quadratic_variance_term_at_chosen_weight (cx vr : ℝ) (hcx : 0 < cx) (hvr : 0 < vr) :
    deriv (fun bt ↦ bt ^ 2 * vr) (cx / vr) = 2 * cx := by
  have hder : HasDerivAt (fun bt ↦ bt ^ 2 * vr) _ (cx / vr) :=
    ((hasDerivAt_id' _).fun_pow 2).mul_const vr
  rw [hder.deriv]
  grind

/-- At the weight bt = cx/vr, the variance sx² − 2·bt·cx + bt²·vr of ln X − bt·r equals sx² − cx²/vr. -/
theorem variance_of_combined_estimate (cx vr sx : ℝ) (hcx : 0 < cx) (hvr : 0 < vr) (hsx : 0 < sx) :
    sx ^ 2 - 2 * (cx / vr) * cx + (cx / vr) ^ 2 * vr = sx ^ 2 - cx ^ 2 / vr := by
  field_simp
  ring

/-- The critical grain size Mm·vs²/gs is unchanged when the modulus is divided by lam and both the excess volume and the boundary energy are multiplied by lam. -/
theorem critical_grain_size_invariant_under_rescaling (gs vs Mm lam : ℝ) (hgs : 0 < gs) (hvs : 0 < vs) (hMm : 0 < Mm) (hlam : 0 < lam) :
    Mm / lam * (lam * vs) ^ 2 / (lam * gs) = Mm * vs ^ 2 / gs := by
  field_simp

/-- With an initial tension s0, the derivative of the free energy density with respect to x is −2·(gs − vs·σ), where σ = s0 + Mm·vs·x is the total stress. -/
theorem free_energy_derivative_with_initial_stress (gs vs Mm x xa s0 : ℝ) (hgs : 0 < gs) (hvs : 0 < vs) (hMm : 0 < Mm) (hx : 0 < x)
    (hxa : 0 < xa) (hs0 : 0 < s0) :
    deriv (fun x ↦ 2 * gs * (1 / xa - x) + Mm * (s0 / Mm + vs * x) ^ 2) x = (-2) * (gs - vs * (s0 + Mm * vs * x)) := by
  have hder : HasDerivAt (fun x ↦ 2 * gs * (1 / xa - x) + Mm * (s0 / Mm + vs * x) ^ 2) _ x :=
    (((hasDerivAt_id' _).const_sub (1 / xa)).const_mul (2 * gs)).fun_add (((((hasDerivAt_id' _).const_mul vs).const_add (s0 / Mm)).fun_pow 2).const_mul Mm)
  rw [hder.deriv]
  grind

/-- With an initial tension s0, the stress Mm·vs·x added by growth equals gs/vs − s0 at the stopping point x = (gs − vs·s0)/(Mm·vs²). -/
theorem added_stress_at_stopping_point_with_initial_stress (gs vs Mm s0 : ℝ) (hgs : 0 < gs) (hvs : 0 < vs) (hMm : 0 < Mm) (hs0 : 0 < s0) :
    Mm * vs * ((gs - vs * s0) / (Mm * vs ^ 2)) = gs / vs - s0 := by
  field_simp

end GrainGrowthStoppedByItsOwn
